import Mathlib

/-!
# Contrast of a line grating imaged with a disc source

A thin grating of equal lines and spaces, pitch p, is imaged in scalar theory through an ideal, focused circular pupil (wavelength λ, numerical aperture NA). The source is a uniform incoherent disc of radius σ ≤ 1, in pupil radii. A source point (u, v) sends diffraction order n to pupil position (u+nq, v), where q = λ/(p·NA); orders within the unit circle pass. For 1 < q < 1+σ, a source fraction η passes only orders 0 and +1, an equal fraction 0 and −1, the rest order 0 alone. The intensity, normalised to a clear mask, is then taken as mean 1/4 + 2η/π² plus a cosine of amplitude 2η/π. The contrast M is amplitude over mean. The variable w means η in contrast_from_source_fraction and the required M in source_fraction_for_required_contrast; x means η.
-/

open Real

namespace ContrastOfALineGratingImaged

/-- For a source point (u, v), the squared distances of orders +1 and −1 from the pupil centre add up to 2(u² + v²) + 2q². -/
theorem sum_of_squared_pupil_radii_of_first_orders (q u v : ℝ) (hq : 0 < q) :
    (u + q) ^ 2 + v ^ 2 + (u - q) ^ 2 + v ^ 2 = 2 * (u ^ 2 + v ^ 2) + 2 * q ^ 2 := by
  ring

/-- For a source fraction w > 0, the cosine amplitude 2w/π divided by the mean intensity 1/4 + 2w/π² equals 8πw/(π² + 8w). -/
theorem contrast_from_source_fraction (w : ℝ) (hw : 0 < w) :
    2 * w / π / (1 / 4 + 2 * w / π ^ 2) = 8 * π * w / (π ^ 2 + 8 * w) := by
  field_simp
  ring

/-- For a source fraction x > 0, the derivative of the contrast 8πx/(π² + 8x) with respect to x is 8π³/(π² + 8x)². -/
theorem derivative_of_contrast_wrt_source_fraction (x : ℝ) (hx : 0 < x) :
    deriv (fun x ↦ 8 * π * x / (π ^ 2 + 8 * x)) x = 8 * π ^ 3 / (π ^ 2 + 8 * x) ^ 2 := by
  have hder : HasDerivAt (fun x ↦ 8 * π * x / (π ^ 2 + 8 * x)) _ x :=
    ((hasDerivAt_id' _).const_mul (8 * π)).fun_div (((hasDerivAt_id' _).const_mul 8).const_add (π ^ 2)) (by positivity)
  rw [hder.deriv]
  ring

/-- For a required contrast w > 0, inserting η = π²w/(8(π − w)) into the contrast formula 8πη/(π² + 8η) gives w, provided the denominators are nonzero. -/
theorem source_fraction_for_required_contrast (w : ℝ) (hw : 0 < w) (hne : π ^ 2 + 8 * (π ^ 2 * w / (8 * (π - w))) ≠ 0)
    (hne1 : 8 * (π - w) ≠ 0) :
    8 * π * (π ^ 2 * w / (8 * (π - w))) / (π ^ 2 + 8 * (π ^ 2 * w / (8 * (π - w)))) = w := by
  grind

end ContrastOfALineGratingImaged
